import Mathlib

/-!
# Self-interstitials in an oxidizing silicon wafer

Oxidation of the front surface of a silicon wafer generates self-interstitials at a constant rate g per unit area. They diffuse through the wafer, of thickness d, with constant diffusivity D and no sources or sinks in the bulk. Each surface removes them at a rate per unit area equal to a recombination velocity, sf at the front and sb at the back, times the local excess concentration over equilibrium. The steady excesses at the front and back are uf and ub, and b = sb·d/D.

For deviations from the steady profile, y is the depth from the front divided by d, A = sf·d/D, and B = sb·d/D (the same number as b). The profile cos(q·y) + (A/q)·sin(q·y) has the dimensionless wavenumber q, and the back surface requires its y-derivative plus B times its value to vanish at y = 1.
-/

open Real

namespace SelfInterstitialsInAnOxidizingSilicon

/-- The effective sink velocity sb/(1 + b) of the wafer and its back surface is the reciprocal of the sum of two resistances: 1/sb for recombination at the back and d/D for diffusion across the wafer. -/
theorem effective_sink_velocity_eq_series_resistances (sb d D b : ℝ) (hsb : 0 < sb) (hd : 0 < d) (hD : 0 < D) (eb : b = sb * d / D) :
    sb / (1 + b) = 1 / (1 / sb + d / D) := by
  subst eb
  field_simp

/-- With the steady excesses at the two surfaces, the fraction of generated interstitials that recombine at the back is sb/(sf·(1 + b) + sb). -/
theorem back_recombination_fraction (g sf sb d D b uf ub : ℝ) (hg : 0 < g) (hsf : 0 < sf) (hsb : 0 < sb) (hd : 0 < d)
    (hD : 0 < D) (eb : b = sb * d / D) (euf : uf = g * (1 + b) / (sf * (1 + b) + sb))
    (eub : ub = uf / (1 + b)) :
    sb * ub / g = sb / (sf * (1 + b) + sb) := by
  subst eub euf eb
  field_simp

/-- For the profile cos(q·y) + (A/q)·sin(q·y), the y-derivative plus B times the value at the back surface, all multiplied by q, equals (A + B)·q·cos q − (q² − A·B)·sin q. -/
theorem back_boundary_residual_of_deviation_profile (A B q : ℝ) (hA : 0 < A) (hB : 0 < B) (hq : 0 < q) :
    q * (deriv (fun y ↦ cos (q * y) + A / q * sin (q * y)) 1 + B * (cos (q * 1) + A / q * sin (q * 1))) = (A + B) * q * cos q - (q ^ 2 - A * B) * sin q := by
  have hder : HasDerivAt (fun y ↦ cos (q * y) + A / q * sin (q * y)) _ 1 :=
    ((hasDerivAt_id' _).const_mul q).cos.fun_add (((hasDerivAt_id' _).const_mul q).sin.const_mul (A / q))
  rw [hder.deriv]
  field_simp
  ring

end SelfInterstitialsInAnOxidizingSilicon
